import Mathlib

/-!
# Areal and perimeter dark current from two photodiodes

Two trench-isolated photodiodes of different shape, made in the same process, are read at the same temperature and reverse bias. Each consists of equal rectangles in parallel. The dark current of each diode is taken as an areal coefficient times its junction area plus a perimeter coefficient times its perimeter; both diodes share the two coefficients.

For a single rectangle, a and b are the side lengths and s is a distance inward from the edge. For the first and second diode, Aa and Ab are the total junction areas, Pa and Pb the total perimeters, and Ia and Ib the dark currents (magnitudes of the reverse current without light). The readings have independent errors with standard deviations sa and sb; the dimensions are exact. Ds is the determinant Aa·Pb − Ab·Pa, and q is the perimeter-to-area ratio of the first diode divided by that of the second.
-/

open Real

namespace ArealAndPerimeterDarkCurrentFrom

/-- The area of a rectangle minus that of the inner rectangle with both sides shortened by 2s equals the outer perimeter times s, minus 4s². -/
theorem rectangle_edge_layer_area (a b s : ℝ) (ha : 0 < a) (hb : 0 < b) (hs : 0 < s) :
    a * b - (a - 2 * s) * (b - 2 * s) = 2 * (a + b) * s - 4 * s ^ 2 := by
  ring

/-- The slope of current per area against perimeter-to-area ratio, taken between the two diodes, equals the determinant formula for the perimeter coefficient. -/
theorem perimeter_coefficient_slope_eq_determinant_form (Aa Ab Pa Pb Ia Ib Ds : ℝ) (hAa : 0 < Aa) (hAb : 0 < Ab) (hPa : 0 < Pa) (hPb : 0 < Pb)
    (hIa : 0 < Ia) (hIb : 0 < Ib) (hne : Pb / Ab - Pa / Aa ≠ 0) (hne1 : Ds ≠ 0)
    (eDs : Ds = Aa * Pb - Ab * Pa) :
    (Ib / Ab - Ia / Aa) / (Pb / Ab - Pa / Aa) = (Aa * Ib - Ab * Ia) / Ds := by
  subst eDs
  field_simp

/-- The variance formula for the areal coefficient, written with the determinant, equals the form written with the first diode's area, the ratio of the perimeters and q. -/
theorem areal_coefficient_variance_eq_ratio_form (Aa Ab Pa Pb sa sb Ds q : ℝ) (hAa : 0 < Aa) (hAb : 0 < Ab) (hPa : 0 < Pa) (hPb : 0 < Pb)
    (hsa : 0 < sa) (hsb : 0 < sb) (hne : Ds ^ 2 ≠ 0) (hne1 : Aa ^ 2 * (1 - q) ^ 2 ≠ 0)
    (eDs : Ds = Aa * Pb - Ab * Pa) (eq : q = Pa * Ab / (Aa * Pb)) :
    (Pb ^ 2 * sa ^ 2 + Pa ^ 2 * sb ^ 2) / Ds ^ 2 = (sa ^ 2 + (Pa / Pb) ^ 2 * sb ^ 2) / (Aa ^ 2 * (1 - q) ^ 2) := by
  subst eq eDs
  field_simp

/-- The variance formula for the perimeter coefficient, written with the determinant, equals the form written with the second diode's perimeter, the ratio of the areas and q. -/
theorem perimeter_coefficient_variance_eq_ratio_form (Aa Ab Pa Pb sa sb Ds q : ℝ) (hAa : 0 < Aa) (hAb : 0 < Ab) (hPa : 0 < Pa) (hPb : 0 < Pb)
    (hsa : 0 < sa) (hsb : 0 < sb) (hne : Ds ^ 2 ≠ 0) (hne1 : Pb ^ 2 * (1 - q) ^ 2 ≠ 0)
    (eDs : Ds = Aa * Pb - Ab * Pa) (eq : q = Pa * Ab / (Aa * Pb)) :
    (Ab ^ 2 * sa ^ 2 + Aa ^ 2 * sb ^ 2) / Ds ^ 2 = (sb ^ 2 + (Ab / Aa) ^ 2 * sa ^ 2) / (Pb ^ 2 * (1 - q) ^ 2) := by
  subst eq eDs
  field_simp
  ring

end ArealAndPerimeterDarkCurrentFrom
